import Mathlib

/-!
# An athermal Mach–Zehnder filter designed from two calibration interferometers

A Mach–Zehnder filter has guide 1 (length La) in one arm and guide 2 (Lb) in the other; suffixes a, b label them. Its phase is w(n₁La−n₂Lb)/v, with angular frequency w, vacuum light speed v and model index n₁=na+pa·w+ba·t (likewise n₂). Here t is the uniform temperature change, ba, bb are thermo-optic coefficients, and ga, gb group indices. Lengths are fixed unless the linear expansion coefficient al appears; then na is the whole index at t=0.

Single-guide calibration interferometers have free spectral ranges F₁, F₂ and fringe drifts (dλ/dT) sa, sa+d. Their relative reading errors are fa·x, fb·x and ea·x, eb·x respectively; derivatives at x=0 give first-order errors. For zero drift, the lengths are chosen proportional to F₁W₁, F₂W₂, with weights W₁=(sa+d)/d, W₂=sa/d, all evaluated from the readings. The constant a appears in an added index term a/w or as a common drift scale factor.
-/

open Real

namespace AnAthermalMachZehnderFilterDesigned

/-- At fixed temperature, the derivative of the phase with respect to angular frequency is the difference of the arms' group index times length, divided by the speed of light. The group index of guide 1 is na + 2·pa·w + ba·t, and likewise for guide 2. -/
theorem phase_frequency_derivative (w v na nb pa pb ba bb La Lb t : ℝ) (hw : 0 < w) (hv : 0 < v) (hna : 0 < na)
    (hnb : 0 < nb) (hpa : 0 < pa) (hpb : 0 < pb) (hba : 0 < ba) (hbb : 0 < bb) (hLa : 0 < La)
    (hLb : 0 < Lb) :
    deriv (fun w ↦ w * ((na + pa * w + ba * t) * La - (nb + pb * w + bb * t) * Lb) / v) w = ((na + 2 * pa * w + ba * t) * La - (nb + 2 * pb * w + bb * t) * Lb) / v := by
  have hder : HasDerivAt (fun w ↦ w * ((na + pa * w + ba * t) * La - (nb + pb * w + bb * t) * Lb) / v) _ w :=
    ((hasDerivAt_id' _).fun_mul ((((((hasDerivAt_id' _).const_mul pa).const_add na).add_const (ba * t)).mul_const La).fun_sub (((((hasDerivAt_id' _).const_mul pb).const_add nb).add_const (bb * t)).mul_const Lb))).div_const v
  rw [hder.deriv]
  ring

/-- At fixed frequency and fixed lengths, the derivative of the phase with respect to temperature is w(ba·La − bb·Lb)/v. -/
theorem phase_temperature_derivative (w v na nb pa pb ba bb La Lb t : ℝ) (hw : 0 < w) (hv : 0 < v) (hna : 0 < na)
    (hnb : 0 < nb) (hpa : 0 < pa) (hpb : 0 < pb) (hba : 0 < ba) (hbb : 0 < bb) (hLa : 0 < La)
    (hLb : 0 < Lb) :
    deriv (fun t ↦ w * ((na + pa * w + ba * t) * La - (nb + pb * w + bb * t) * Lb) / v) t = w * (ba * La - bb * Lb) / v := by
  have hder : HasDerivAt (fun t ↦ w * ((na + pa * w + ba * t) * La - (nb + pb * w + bb * t) * Lb) / v) _ t :=
    ((((((hasDerivAt_id' _).const_mul ba).const_add (na + pa * w)).mul_const La).fun_sub ((((hasDerivAt_id' _).const_mul bb).const_add (nb + pb * w)).mul_const Lb)).const_mul w).div_const v
  rw [hder.deriv]
  ring

/-- With the athermal choice Lb = ba·La/bb, the group path difference of the arms equals ba·La times the difference of the two guides' ratios of group index to thermo-optic coefficient. -/
theorem athermal_group_path_difference (ba bb La ga gb : ℝ) (hba : 0 < ba) (hbb : 0 < bb) (hLa : 0 < La) (hga : 0 < ga)
    (hgb : 0 < gb) :
    ga * La - gb * (ba * La / bb) = ba * La * (ga / ba - gb / bb) := by
  field_simp

/-- The thermo-optic coefficient inferred from a calibration, proportional to drift divided by free spectral range, has first-order relative error ea − fa per unit x. -/
theorem inferred_thermo_optic_coefficient_relative_error (fa ea : ℝ) (hne : 1 + fa * 0 ≠ 0) :
    deriv (fun x ↦ (1 + ea * x) / (1 + fa * x)) 0 = ea - fa := by
  have hder : HasDerivAt (fun x ↦ (1 + ea * x) / (1 + fa * x)) _ 0 :=
    (((hasDerivAt_id' _).const_mul ea).const_add 1).fun_div (((hasDerivAt_id' _).const_mul fa).const_add 1) (by positivity)
  rw [hder.deriv]
  ring

/-- With linear thermal expansion, the temperature derivative of an arm's optical path at t = 0 is La(ba + al·na). -/
theorem optical_path_temperature_derivative_with_expansion (na ba La al : ℝ) (hna : 0 < na) (hba : 0 < ba) (hLa : 0 < La) (hal : 0 < al) :
    deriv (fun t ↦ (na + ba * t) * La * (1 + al * t)) 0 = La * (ba + al * na) := by
  have hder : HasDerivAt (fun t ↦ (na + ba * t) * La * (1 + al * t)) _ 0 :=
    ((((hasDerivAt_id' _).const_mul ba).const_add na).mul_const La).fun_mul (((hasDerivAt_id' _).const_mul al).const_add 1)
  rw [hder.deriv]
  ring

/-- When a/w is added to the index na + pa·w, the group index d(w·n)/dw is still na + 2·pa·w, independent of a. -/
theorem group_index_unchanged_by_inverse_frequency_term (w na pa a : ℝ) (hw : 0 < w) (hna : 0 < na) (hpa : 0 < pa) (ha : 0 < a) :
    deriv (fun w ↦ w * (na + pa * w + a / w)) w = na + 2 * pa * w := by
  have hder : HasDerivAt (fun w ↦ w * (na + pa * w + a / w)) _ w :=
    (hasDerivAt_id' _).fun_mul ((((hasDerivAt_id' _).const_mul pa).const_add na).fun_add ((hasDerivAt_const _ a).fun_div (hasDerivAt_id' _) (by positivity)))
  rw [hder.deriv]
  field_simp
  ring

/-- The designed length of guide 2 has first-order relative error fb + W₁(ea − eb) per unit x. -/
theorem second_arm_length_relative_error (sa d fb ea eb : ℝ) (hsa : 0 < sa) (hd : 0 < d)
    (hne : (sa + d) * (1 + eb * 0) - sa * (1 + ea * 0) ≠ 0) :
    deriv (fun x ↦ (1 + fb * x) * sa * (1 + ea * x) / ((sa + d) * (1 + eb * x) - sa * (1 + ea * x))) 0 / (sa / d) = fb + (sa + d) / d * (ea - eb) := by
  have hder : HasDerivAt (fun x ↦ (1 + fb * x) * sa * (1 + ea * x) / ((sa + d) * (1 + eb * x) - sa * (1 + ea * x))) _ 0 :=
    (((((hasDerivAt_id' _).const_mul fb).const_add 1).mul_const sa).fun_mul (((hasDerivAt_id' _).const_mul ea).const_add 1)).fun_div (((((hasDerivAt_id' _).const_mul eb).const_add 1).const_mul (sa + d)).fun_sub ((((hasDerivAt_id' _).const_mul ea).const_add 1).const_mul sa)) (by positivity)
  rw [hder.deriv]
  grind

/-- A filter built to the lengths computed from the erroneous readings has first-order residual fringe drift A(fa − fb − ea + eb) per unit x, where A = sa(sa + d)/d. -/
theorem residual_drift_first_order (sa d fa fb ea eb : ℝ) (hsa : 0 < sa) (hd : 0 < d)
    (hne : (1 + fa * 0) * (sa + d) * (1 + eb * 0) - (1 + fb * 0) * sa * (1 + ea * 0) ≠ 0) :
    deriv (fun x ↦ (sa * (1 + fa * x) * (sa + d) * (1 + eb * x) - (sa + d) * (1 + fb * x) * sa * (1 + ea * x)) / ((1 + fa * x) * (sa + d) * (1 + eb * x) - (1 + fb * x) * sa * (1 + ea * x))) 0 = sa * (sa + d) / d * (fa - fb - ea + eb) := by
  have hder : HasDerivAt (fun x ↦ (sa * (1 + fa * x) * (sa + d) * (1 + eb * x) - (sa + d) * (1 + fb * x) * sa * (1 + ea * x)) / ((1 + fa * x) * (sa + d) * (1 + eb * x) - (1 + fb * x) * sa * (1 + ea * x))) _ 0 :=
    (((((((hasDerivAt_id' _).const_mul fa).const_add 1).const_mul sa).mul_const (sa + d)).fun_mul (((hasDerivAt_id' _).const_mul eb).const_add 1)).fun_sub ((((((hasDerivAt_id' _).const_mul fb).const_add 1).const_mul (sa + d)).mul_const sa).fun_mul (((hasDerivAt_id' _).const_mul ea).const_add 1))).fun_div ((((((hasDerivAt_id' _).const_mul fa).const_add 1).mul_const (sa + d)).fun_mul (((hasDerivAt_id' _).const_mul eb).const_add 1)).fun_sub (((((hasDerivAt_id' _).const_mul fb).const_add 1).mul_const sa).fun_mul (((hasDerivAt_id' _).const_mul ea).const_add 1))) (by positivity)
  rw [hder.deriv]
  grind

/-- The free spectral range of the filter as built has first-order relative deviation −W₁·fa + W₂·fb from its target, per unit x. The drift reading errors ea and eb do not enter at this order. -/
theorem free_spectral_range_error_independent_of_drift_errors (sa d fa fb ea eb : ℝ) (hsa : 0 < sa) (hd : 0 < d)
    (hne : (1 + fa * 0) * (sa + d) * (1 + eb * 0) - (1 + fb * 0) * sa * (1 + ea * 0) ≠ 0) :
    deriv (fun x ↦ ((sa + d) * (1 + eb * x) - sa * (1 + ea * x)) / ((1 + fa * x) * (sa + d) * (1 + eb * x) - (1 + fb * x) * sa * (1 + ea * x))) 0 = (-(sa + d)) / d * fa + sa / d * fb := by
  have hder : HasDerivAt (fun x ↦ ((sa + d) * (1 + eb * x) - sa * (1 + ea * x)) / ((1 + fa * x) * (sa + d) * (1 + eb * x) - (1 + fb * x) * sa * (1 + ea * x))) _ 0 :=
    (((((hasDerivAt_id' _).const_mul eb).const_add 1).const_mul (sa + d)).fun_sub ((((hasDerivAt_id' _).const_mul ea).const_add 1).const_mul sa)).fun_div ((((((hasDerivAt_id' _).const_mul fa).const_add 1).mul_const (sa + d)).fun_mul (((hasDerivAt_id' _).const_mul eb).const_add 1)).fun_sub (((((hasDerivAt_id' _).const_mul fb).const_add 1).mul_const sa).fun_mul (((hasDerivAt_id' _).const_mul ea).const_add 1))) (by positivity)
  rw [hder.deriv]
  grind

/-- Multiplying both drift readings by the same positive factor a leaves the design weight W₁ = (sa + d)/d unchanged. -/
theorem first_weight_invariant_under_common_drift_scaling (a sa d : ℝ) (ha : 0 < a) (hsa : 0 < sa) (hd : 0 < d) (hne : a * (sa + d) - a * sa ≠ 0) :
    a * (sa + d) / (a * (sa + d) - a * sa) = (sa + d) / d := by
  grind

end AnAthermalMachZehnderFilterDesigned
